import Mathlib

/-!
# Incomplete hydrogen pairing in silicon growth from silane

Silicon grows from SiH₄ on Si(100), modelled as independent two-site dimers with hydrogen equilibrated among them. Silane adsorbs on two empty sites; H₂ desorbs from doubly occupied dimers with barrier E_d. The hydrogen coverage is t, with 0<t<1. Pairing two lone H atoms releases energy ε with no additional entropy, and s = exp(−βε/2), where β = 1/(k_B T).

The following model expressions are taken as given. With Df = √(s²+4(1−s²)t(1−t)), half the fraction of singly occupied dimers is qf = 2st(1−t)/(s+Df), and the doubly occupied fraction is pf = t−qf. The local desorption order, ∂ln pf/∂ln t at fixed β, is (t/pf)(1−s(1−2t)/Df). The effective desorption energy is E_d−ε·gf, where gf stands for (1/ε)∂ln pf/∂β at fixed t and equals 4st²(1−t)²/((s+Df)²·Df·pf). For complete pairing, the order of the steady-state growth rate in silane flux is (1−t)/(1+t).
-/

open Real

namespace IncompleteHydrogenPairingInSiliconGrowth

/-- At s = 0 (complete pairing), the fraction of doubly occupied dimers equals the hydrogen coverage t. -/
theorem doubly_occupied_fraction_eq_coverage_at_complete_pairing (t : ℝ) (ht : 0 < t) (hne : 0 + √(0 ^ 2 + 4 * (1 - 0 ^ 2) * t * (1 - t)) ≠ 0) :
    t - 2 * 0 * t * (1 - t) / (0 + √(0 ^ 2 + 4 * (1 - 0 ^ 2) * t * (1 - t))) = t := by
  ring

/-- At s = 1 (no pairing energy), the fraction of doubly occupied dimers equals t², the square of the coverage. -/
theorem doubly_occupied_fraction_eq_coverage_sq_at_zero_pairing_energy (t : ℝ) (ht : 0 < t) (hne : 1 + √(1 ^ 2 + 4 * (1 - 1 ^ 2) * t * (1 - t)) ≠ 0) :
    t - 2 * 1 * t * (1 - t) / (1 + √(1 ^ 2 + 4 * (1 - 1 ^ 2) * t * (1 - t))) = t ^ 2 := by
  simp
  ring

/-- The expression for gf, the lowering of the effective desorption energy below E_d in units of ε, can be rewritten as qf²/(s·Df·pf). -/
theorem desorption_energy_lowering_in_terms_of_dimer_fractions (t s Df qf pf gf : ℝ) (ht : 0 < t) (hs : 0 < s) (hne : s + Df ≠ 0)
    (hne1 : (s + Df) ^ 2 * Df * pf ≠ 0) (hne2 : s * Df * pf ≠ 0)
    (eDf : Df = √(s ^ 2 + 4 * (1 - s ^ 2) * t * (1 - t)))
    (eqf : qf = 2 * s * t * (1 - t) / (s + Df)) (epf : pf = t - qf)
    (egf : gf = 4 * s * t ^ 2 * (1 - t) ^ 2 / ((s + Df) ^ 2 * Df * pf)) :
    gf = qf ^ 2 / (s * Df * pf) := by
  subst egf epf eqf eDf
  field_simp
  ring

/-- The derivative of the complete-pairing order in silane flux, (1 − t)/(1 + t), with respect to the coverage t is −2/(1 + t)². -/
theorem deriv_complete_pairing_silane_order_wrt_coverage (t : ℝ) (ht : 0 < t) :
    deriv (fun t ↦ (1 - t) / (1 + t)) t = (-2) / (1 + t) ^ 2 := by
  have hder : HasDerivAt (fun t ↦ (1 - t) / (1 + t)) _ t :=
    ((hasDerivAt_id' _).const_sub 1).fun_div ((hasDerivAt_id' _).const_add 1) (by positivity)
  rw [hder.deriv]
  ring

/-- At coverage 1/2, the fraction of doubly occupied dimers is 1/(2(1 + s)). -/
theorem doubly_occupied_fraction_at_half_coverage (s : ℝ) (hs : 0 < s) (hne : s + √(s ^ 2 + 4 * (1 - s ^ 2) * (1 / 2) * (1 - 1 / 2)) ≠ 0) :
    1 / 2 - 2 * s * (1 / 2) * (1 - 1 / 2) / (s + √(s ^ 2 + 4 * (1 - s ^ 2) * (1 / 2) * (1 - 1 / 2))) = 1 / (2 * (1 + s)) := by
  grind

/-- At coverage 1/2, the expression for the local desorption order reduces to 1 + s. -/
theorem desorption_order_at_half_coverage (s : ℝ) (hs : 0 < s)
    (hne : 1 / 2 - 2 * s * (1 / 2) * (1 - 1 / 2) / (s + √(s ^ 2 + 4 * (1 - s ^ 2) * (1 / 2) * (1 - 1 / 2))) ≠ 0)
    (hne1 : s + √(s ^ 2 + 4 * (1 - s ^ 2) * (1 / 2) * (1 - 1 / 2)) ≠ 0)
    (hne2 : √(s ^ 2 + 4 * (1 - s ^ 2) * (1 / 2) * (1 - 1 / 2)) ≠ 0) :
    1 / 2 / (1 / 2 - 2 * s * (1 / 2) * (1 - 1 / 2) / (s + √(s ^ 2 + 4 * (1 - s ^ 2) * (1 / 2) * (1 - 1 / 2)))) * (1 - s * (1 - 2 * (1 / 2)) / √(s ^ 2 + 4 * (1 - s ^ 2) * (1 / 2) * (1 - 1 / 2))) = 1 + s := by
  grind

/-- At coverage 1/2, the expression for the lowering of the effective desorption energy below E_d, in units of ε, reduces to s/(2(1 + s)). -/
theorem desorption_energy_lowering_at_half_coverage (s : ℝ) (hs : 0 < s)
    (hne : (s + √(s ^ 2 + 4 * (1 - s ^ 2) * (1 / 2) * (1 - 1 / 2))) ^ 2 * √(s ^ 2 + 4 * (1 - s ^ 2) * (1 / 2) * (1 - 1 / 2)) * (1 / 2 - 2 * s * (1 / 2) * (1 - 1 / 2) / (s + √(s ^ 2 + 4 * (1 - s ^ 2) * (1 / 2) * (1 - 1 / 2)))) ≠ 0)
    (hne1 : s + √(s ^ 2 + 4 * (1 - s ^ 2) * (1 / 2) * (1 - 1 / 2)) ≠ 0) :
    4 * s * (1 / 2) ^ 2 * (1 - 1 / 2) ^ 2 / ((s + √(s ^ 2 + 4 * (1 - s ^ 2) * (1 / 2) * (1 - 1 / 2))) ^ 2 * √(s ^ 2 + 4 * (1 - s ^ 2) * (1 / 2) * (1 - 1 / 2)) * (1 / 2 - 2 * s * (1 / 2) * (1 - 1 / 2) / (s + √(s ^ 2 + 4 * (1 - s ^ 2) * (1 / 2) * (1 - 1 / 2))))) = s / (2 * (1 + s)) := by
  grind

end IncompleteHydrogenPairingInSiliconGrowth
